import Mathlib

/-!
# Relaxation matrix of a double acceptor exchanging electrons with the conduction band

In an n-type semiconductor, deep centres bind up to two electrons each and exchange them only with the conduction band. The total number q of electrons in the band and on the centres is constant, and nt is the number of centres. Of these, y1 hold at least one electron and y2 hold two. Thus q − y1 − y2 electrons are free, nt − y1 centres are empty and y1 − y2 hold exactly one electron.

Capture coefficients divided by the sample volume are k1 for empty centres and k2 for one-electron centres. The emission rates per centre are g1 from one-electron centres and g2 from two-electron centres. The net gain rate of y1 or y2 is capture minus emission. The relaxation matrix M consists of the negative partial derivatives of these two rates with respect to y1 and y2.
-/

open Real

namespace RelaxationMatrixOfADoubleAcceptor

/-- The element M₁₁, the negative derivative of the net gain rate of y1 with respect to y1, is k1 times the sum of the numbers of free electrons and empty centres, plus g1. -/
theorem neg_deriv_first_level_gain_wrt_y1 (q nt y1 y2 k1 g1 : ℝ) (hq : 0 < q) (hnt : 0 < nt) (hy1 : 0 < y1) (hy2 : 0 < y2)
    (hk1 : 0 < k1) (hg1 : 0 < g1) :
    -deriv (fun y1 ↦ k1 * (q - y1 - y2) * (nt - y1) - g1 * (y1 - y2)) y1 = k1 * (q - y1 - y2 + (nt - y1)) + g1 := by
  have hder : HasDerivAt (fun y1 ↦ k1 * (q - y1 - y2) * (nt - y1) - g1 * (y1 - y2)) _ y1 :=
    (((((hasDerivAt_id' _).const_sub q).sub_const y2).const_mul k1).fun_mul ((hasDerivAt_id' _).const_sub nt)).fun_sub (((hasDerivAt_id' _).sub_const y2).const_mul g1)
  rw [hder.deriv]
  ring

/-- The element M₁₂, the negative derivative of the net gain rate of y1 with respect to y2, is k1 times the number of empty centres, minus g1. -/
theorem neg_deriv_first_level_gain_wrt_y2 (q nt y1 y2 k1 g1 : ℝ) (hq : 0 < q) (hnt : 0 < nt) (hy1 : 0 < y1) (hy2 : 0 < y2)
    (hk1 : 0 < k1) (hg1 : 0 < g1) :
    -deriv (fun y2 ↦ k1 * (q - y1 - y2) * (nt - y1) - g1 * (y1 - y2)) y2 = k1 * (nt - y1) - g1 := by
  have hder : HasDerivAt (fun y2 ↦ k1 * (q - y1 - y2) * (nt - y1) - g1 * (y1 - y2)) _ y2 :=
    ((((hasDerivAt_id' _).const_sub (q - y1)).const_mul k1).mul_const (nt - y1)).fun_sub (((hasDerivAt_id' _).const_sub y1).const_mul g1)
  rw [hder.deriv]
  ring

/-- The element M₂₁, the negative derivative of the net gain rate of y2 with respect to y1, is k2 times the number of one-electron centres minus the number of free electrons. -/
theorem neg_deriv_second_level_gain_wrt_y1 (q y1 y2 k2 g2 : ℝ) (hq : 0 < q) (hy1 : 0 < y1) (hy2 : 0 < y2) (hk2 : 0 < k2)
    (hg2 : 0 < g2) :
    -deriv (fun y1 ↦ k2 * (q - y1 - y2) * (y1 - y2) - g2 * y2) y1 = k2 * (y1 - y2 - (q - y1 - y2)) := by
  have hder : HasDerivAt (fun y1 ↦ k2 * (q - y1 - y2) * (y1 - y2) - g2 * y2) _ y1 :=
    (((((hasDerivAt_id' _).const_sub q).sub_const y2).const_mul k2).fun_mul ((hasDerivAt_id' _).sub_const y2)).sub_const (g2 * y2)
  rw [hder.deriv]
  ring

/-- The element M₂₂, the negative derivative of the net gain rate of y2 with respect to y2, is k2 times the sum of the numbers of free electrons and one-electron centres, plus g2. -/
theorem neg_deriv_second_level_gain_wrt_y2 (q y1 y2 k2 g2 : ℝ) (hq : 0 < q) (hy1 : 0 < y1) (hy2 : 0 < y2) (hk2 : 0 < k2)
    (hg2 : 0 < g2) :
    -deriv (fun y2 ↦ k2 * (q - y1 - y2) * (y1 - y2) - g2 * y2) y2 = k2 * (q - y1 - y2 + (y1 - y2)) + g2 := by
  have hder : HasDerivAt (fun y2 ↦ k2 * (q - y1 - y2) * (y1 - y2) - g2 * y2) _ y2 :=
    ((((hasDerivAt_id' _).const_sub (q - y1)).const_mul k2).fun_mul ((hasDerivAt_id' _).const_sub y1)).fun_sub ((hasDerivAt_id' _).const_mul g2)
  rw [hder.deriv]
  ring

end RelaxationMatrixOfADoubleAcceptor
